import Mathlib

/-!
# Force, equilibrium and coupling sensitivity of a parallel-plate capacitive transducer

A rigid plate of area A hangs on a linear spring k above a fixed electrode, across a vacuum gap with uniform field. Here gs is the initial gap, xs the displacement toward the electrode, vs the bias voltage, and ea = ε₀A. The active capacitance is Cs = ea/(gs − xs), ns = Cs·vs/(gs − xs) is the electromechanical transduction factor, and force is the electrostatic force.

With u = xs/gs, force balance reads u(1 − u)² = λ, where λ = ea·vs²/(2k·gs³) is the load. A constant parasitic capacitance lies parallel to the gap; p is its ratio to the unbiased capacitance ea/gs. The small-signal electromechanical coupling is K² = 2u/((1 − u)·Dn), with Dn = 1 + p(1 − 3u). Slam stands for the sensitivity ∂ln K²/∂ln λ at fixed p; its expression is taken as a premise.
-/

open Real

namespace ForceEquilibriumAndCouplingSensitivityOf

/-- The electrostatic force, taken as the derivative of the co-energy ½·ea·vs²/(gs − xs) with respect to the displacement xs at fixed bias, equals ea·vs²/(2(gs − xs)²). -/
theorem electrostatic_force_from_coenergy (xs gs vs ea force : ℝ) (hxs : 0 < xs) (hgs : 0 < gs) (hvs : 0 < vs) (hea : 0 < ea)
    (hne : gs - xs ≠ 0) (hne1 : 2 * (gs - xs) ^ 2 ≠ 0)
    (eforce : force = deriv (fun xs ↦ ea / (gs - xs) * vs ^ 2 / 2) xs) :
    force = ea * vs ^ 2 / (2 * (gs - xs) ^ 2) := by
  subst eforce
  have hder : HasDerivAt (fun xs ↦ ea / (gs - xs) * vs ^ 2 / 2) _ xs :=
    (((hasDerivAt_const _ ea).fun_div ((hasDerivAt_id' _).const_sub gs) hne).mul_const (vs ^ 2)).div_const 2
  rw [hder.deriv]
  field_simp
  ring

/-- The equilibrium load u(1 − u)² has derivative (1 − u)(1 − 3u) with respect to the relative displacement u. -/
theorem slope_of_equilibrium_load (u : ℝ) (hu : 0 < u) :
    deriv (fun u ↦ u * (1 - u) ^ 2) u = (1 - u) * (1 - 3 * u) := by
  have hder : HasDerivAt (fun u ↦ u * (1 - u) ^ 2) _ u :=
    (hasDerivAt_id' _).fun_mul (((hasDerivAt_id' _).const_sub 1).fun_pow 2)
  rw [hder.deriv]
  ring

/-- At fixed bias, the derivative of the charge ea·vs/(gs − xs) on the active capacitance with respect to the displacement xs equals the transduction factor ns = Cs·vs/(gs − xs). -/
theorem charge_displacement_derivative_eq_transduction_factor (xs gs vs ea Cs ns : ℝ) (hxs : 0 < xs) (hgs : 0 < gs) (hvs : 0 < vs) (hea : 0 < ea)
    (hne : gs - xs ≠ 0) (eCs : Cs = ea / (gs - xs)) (ens : ns = Cs * vs / (gs - xs)) :
    deriv (fun xs ↦ ea / (gs - xs) * vs) xs = ns := by
  subst ens eCs
  have hder : HasDerivAt (fun xs ↦ ea / (gs - xs) * vs) _ xs :=
    ((hasDerivAt_const _ ea).fun_div ((hasDerivAt_id' _).const_sub gs) hne).mul_const vs
  rw [hder.deriv]
  field_simp
  ring

/-- For nonzero 1 − u, 1 − 3u and Dn, the load sensitivity Slam = ((1 − u)/(1 − 3u))·(1/(1 − u) + 3pu/Dn) can be rewritten as (1 + 3pu(1 − u)/Dn)/(1 − 3u). -/
theorem load_sensitivity_rearranged (u p Dn Slam : ℝ) (hu : 0 < u) (hp : 0 < p) (hne : 1 - 3 * u ≠ 0) (hne1 : 1 - u ≠ 0)
    (hne2 : Dn ≠ 0) (eDn : Dn = 1 + p * (1 - 3 * u))
    (eSlam : Slam = (1 - u) / (1 - 3 * u) * (1 / (1 - u) + 3 * p * u / Dn)) :
    Slam = (1 + 3 * p * u * (1 - u) / Dn) / (1 - 3 * u) := by
  subst eSlam eDn
  field_simp

end ForceEquilibriumAndCouplingSensitivityOf
